import Mathlib

/-!
# Output resistance and energy balance of a Dickson charge pump

A Dickson charge pump with n stages raises a direct input voltage V and feeds a load. Each stage has a capacitor of capacitance C, whose bottom plate is switched between 0 and V at the clock frequency f, with neighbouring stages in antiphase. J is the direct load current, and q = J/f is the charge that passes each switch in one clock period. The switches have no threshold drop and no leakage, stray capacitance is absent, and each charge transfer is complete before its switch opens. The output voltage is constant over a period, and the pump is in its periodic steady state. Under these premises the output voltage is (n + 1)·V − n·J/(f·C), or equally (n + 1)·V − n·q/C.
-/

open Real

namespace OutputResistanceAndEnergyBalanceOf

/-- The output resistance, which is minus the derivative of the output voltage (n + 1)·V − n·J/(f·C) with respect to the load current J, equals n/(f·C). -/
theorem output_resistance_eq_stages_div_frequency_mul_capacitance (V C f J n : ℝ) (hV : 0 < V) (hC : 0 < C) (hf : 0 < f) (hJ : 0 < J) (hn : 0 < n) :
    -deriv (fun J ↦ (n + 1) * V - n * J / (f * C)) J = n / (f * C) := by
  have hder : HasDerivAt (fun J ↦ (n + 1) * V - n * J / (f * C)) _ J :=
    (((hasDerivAt_id' _).const_mul n).div_const (f * C)).const_sub ((n + 1) * V)
  rw [hder.deriv]
  ring

/-- The energy q·((n + 1)·V − n·q/C) delivered to the load per period equals the supplied energy (n + 1)·q·V minus the switch losses. These are q²/C for each of the n − 1 switches between stages and q²/(2·C) for each of the two end switches. -/
theorem load_energy_eq_supplied_energy_sub_switch_losses (V q C n : ℝ) (hV : 0 < V) (hq : 0 < q) (hC : 0 < C) (hn : 0 < n) :
    q * ((n + 1) * V - n * q / C) = (n + 1) * q * V - (n - 1) * q ^ 2 / C - 2 * q ^ 2 / (2 * C) := by
  ring

end OutputResistanceAndEnergyBalanceOf
